import Mathlib

/-!
# Reversibility and weight ratios for shooting and shifting moves in path sampling

Shooting and shifting moves sample transition paths using reversible dynamics.

Velocity Verlet, unit mass: a step of size hs starts at position qq, momentum pp (all three positive). With force q−q³, ph is the half-step momentum and (qn, pn) the result; a second step from (qn, −pn) has half-step momentum pb and final position qb. With force −q, the result is (qo, po).

Stochastic dynamics: the step is y = rr·x + √(1−rr²)·ξ, with ξ standard normal, 0<rr<1 and den = 2(1−rr²). First frames have weight ρ(x) = exp(−x²/2). lnWX, lnWY and lnWshift are the log weights of the paths X = (x0, x1, x2), Y = (y0, y1, y2) and the shifted path (x1, x2, y2). lnSX and lnSY are the log densities for growing X and Y both ways from their middle frames. Logarithms omit normalisation constants and end-state indicators.
-/

open Real

namespace ReversibilityAndWeightRatiosForShooting

/-- For the force q − q³, a velocity Verlet step, a momentum reversal and a second step bring the position back to its starting value. -/
theorem verlet_reversed_step_restores_position (qq pp hs ph qn pn pb qb : ℝ) (hqq : 0 < qq) (hpp : 0 < pp) (hhs : 0 < hs)
    (eph : ph = pp + hs * (qq - qq ^ 3) / 2) (eqn : qn = qq + hs * ph)
    (epn : pn = ph + hs * (qn - qn ^ 3) / 2) (epb : pb = (-pn) + hs * (qn - qn ^ 3) / 2)
    (eqb : qb = qn + hs * pb) :
    qb = qq := by
  subst eqb epb epn eqn eph
  ring

/-- For the force q − q³, a velocity Verlet step, a momentum reversal and a second step, including its last half kick, end with the negative of the starting momentum. -/
theorem verlet_reversed_step_gives_negated_momentum (qq pp hs ph qn pn pb qb : ℝ) (hqq : 0 < qq) (hpp : 0 < pp) (hhs : 0 < hs)
    (eph : ph = pp + hs * (qq - qq ^ 3) / 2) (eqn : qn = qq + hs * ph)
    (epn : pn = ph + hs * (qn - qn ^ 3) / 2) (epb : pb = (-pn) + hs * (qn - qn ^ 3) / 2)
    (eqb : qb = qn + hs * pb) :
    pb + hs * (qb - qb ^ 3) / 2 = -pp := by
  subst eqb epb epn eqn eph
  ring

/-- For the harmonic oscillator, the half kick and the drift of a velocity Verlet step give the new position (1 − hs²/2)·qq + hs·pp. -/
theorem harmonic_verlet_position_update (qq pp hs qo : ℝ) (hqq : 0 < qq) (hpp : 0 < pp) (hhs : 0 < hs)
    (eqo : qo = qq + hs * (pp - hs * qq / 2)) :
    qo = (1 - hs ^ 2 / 2) * qq + hs * pp := by
  subst eqo
  ring

/-- In one velocity Verlet step of the harmonic oscillator, the change in the squared momentum is −(1 − hs²/4) times the change in the squared position. -/
theorem harmonic_verlet_change_in_squared_momentum (qq pp hs qo po : ℝ) (hqq : 0 < qq) (hpp : 0 < pp) (hhs : 0 < hs)
    (eqo : qo = qq + hs * (pp - hs * qq / 2)) (epo : po = pp - hs * qq / 2 - hs * qo / 2) :
    po ^ 2 - pp ^ 2 = (-(1 - hs ^ 2 / 4)) * (qo ^ 2 - qq ^ 2) := by
  subst epo eqo
  ring

/-- One velocity Verlet step changes the oscillator energy H = (p² + q²)/2 by hs²/8 times the change in the squared position. -/
theorem harmonic_verlet_energy_change (qq pp hs qo po : ℝ) (hqq : 0 < qq) (hpp : 0 < pp) (hhs : 0 < hs)
    (eqo : qo = qq + hs * (pp - hs * qq / 2)) (epo : po = pp - hs * qq / 2 - hs * qo / 2) :
    (po ^ 2 + qo ^ 2) / 2 - (pp ^ 2 + qq ^ 2) / 2 = hs ^ 2 * (qo ^ 2 - qq ^ 2) / 8 := by
  subst epo eqo
  ring

/-- The exponent of ρ(x0) times the Gaussian transition density from x0 to x1 equals −(x0² − 2·rr·x0·x1 + x1²)/den, an expression symmetric in x0 and x1. -/
theorem gaussian_step_weighted_exponent_symmetric_form (x0 x1 rr den : ℝ) (hrr : 0 < rr) (hne : den ≠ 0) (eden : den = 2 * (1 - rr ^ 2)) :
    (-x0 ^ 2) / 2 - (x1 - rr * x0) ^ 2 / den = (-(x0 ^ 2 - 2 * rr * x0 * x1 + x1 ^ 2)) / den := by
  subst eden
  grind

/-- For the Gaussian step, the log weight of a three-frame path equals ln ρ at its middle frame plus the log density for growing both branches from that frame. -/
theorem path_log_weight_from_middle_frame (x0 x1 x2 rr den lnSX lnWX : ℝ) (hrr : 0 < rr) (hne : den ≠ 0)
    (eden : den = 2 * (1 - rr ^ 2))
    (elnSX : lnSX = (-((x0 - rr * x1) ^ 2 + (x2 - rr * x1) ^ 2)) / den)
    (elnWX : lnWX = (-x0 ^ 2) / 2 - ((x1 - rr * x0) ^ 2 + (x2 - rr * x1) ^ 2) / den) :
    lnWX = (-x1 ^ 2) / 2 + lnSX := by
  subst elnWX elnSX eden
  grind

/-- For shooting from the middle frame of a three-frame path with the Gaussian step, the log ratio of the new to the old path weight, plus the log ratio of the old to the new growth density, equals −(y1² − x1²)/2, which is ln(ρ(y1)/ρ(x1)). -/
theorem shooting_log_ratio_depends_only_on_middle_frames (x0 x1 x2 y0 y1 y2 rr den lnSX lnSY lnWX lnWY : ℝ) (hrr : 0 < rr) (hne : den ≠ 0)
    (eden : den = 2 * (1 - rr ^ 2))
    (elnSX : lnSX = (-((x0 - rr * x1) ^ 2 + (x2 - rr * x1) ^ 2)) / den)
    (elnSY : lnSY = (-((y0 - rr * y1) ^ 2 + (y2 - rr * y1) ^ 2)) / den)
    (elnWX : lnWX = (-x0 ^ 2) / 2 - ((x1 - rr * x0) ^ 2 + (x2 - rr * x1) ^ 2) / den)
    (elnWY : lnWY = (-y0 ^ 2) / 2 - ((y1 - rr * y0) ^ 2 + (y2 - rr * y1) ^ 2) / den) :
    lnWY + lnSX - lnWX - lnSY = (-(y1 ^ 2 - x1 ^ 2)) / 2 := by
  subst elnWY elnWX elnSY elnSX eden
  grind

/-- For a forward shift of a three-frame path by one frame with the Gaussian step, the log weight of the shifted path plus the log density for regrowing x0 from x1 equals the log weight of the original path plus the log density for growing y2 from x2. -/
theorem one_frame_shift_balances_log_weights (x0 x1 x2 y2 rr den lnWX lnWshift : ℝ) (hrr : 0 < rr) (hne : den ≠ 0)
    (eden : den = 2 * (1 - rr ^ 2))
    (elnWX : lnWX = (-x0 ^ 2) / 2 - ((x1 - rr * x0) ^ 2 + (x2 - rr * x1) ^ 2) / den)
    (elnWshift : lnWshift = (-x1 ^ 2) / 2 - ((x2 - rr * x1) ^ 2 + (y2 - rr * x2) ^ 2) / den) :
    lnWshift - (x0 - rr * x1) ^ 2 / den = lnWX - (y2 - rr * x2) ^ 2 / den := by
  subst elnWshift elnWX eden
  grind

end ReversibilityAndWeightRatiosForShooting
